# With the bonding orbital doubly occupied, real TDHF frequencies of the half-filled Hubbard dimer never exceed the exact gap of the same spin

For hopping \(t>0\) and any real on-site interaction \(U\), each real frequency of time-dependent Hartree-Fock (TDHF), built on the restricted reference with the bonding orbital doubly occupied, is in magnitude at most the exact gap of the same spin, meaning the energy from the two-electron ground state to the lowest excited singlet or triplet. The squared TDHF value lies strictly below the squared gap unless \(U=0\). For this two-site, two-electron model, TDHF on this reference therefore underestimates the gap in either spin channel whenever its frequencies there are real and \(U\ne0\).

## The dimer and its response matrix

```lean
import Mathlib

open Matrix

namespace HubbardDimerTDHF

noncomputable section
```

The basis, numbered from 0 as in Lean, is \(c^\dagger_{1\uparrow}c^\dagger_{2\downarrow}|0\rangle\), \(c^\dagger_{1\downarrow}c^\dagger_{2\uparrow}|0\rangle\) and the two doubly occupied states \(c^\dagger_{i\uparrow}c^\dagger_{i\downarrow}|0\rangle\) with \(i=1,2\). This ordering of the operators fixes the signs of \(t\) and makes the sum of the first two states the triplet.

```lean
/-- The two-electron Hubbard dimer with zero spin projection, in the basis of two covalent
configurations (up-down, down-up) and two ionic ones (left or right site doubly occupied). -/
def hamiltonian (t U : ℝ) : Matrix (Fin 4) (Fin 4) ℝ :=
  !![0, 0, -t, -t; 0, 0, t, t; -t, t, U, 0; -t, t, 0, U]
```

Write \(R=\sqrt{U^2+16t^2}\), \(E_g=(U-R)/2\), \(w_S=(R+U)/2\) and \(w_T=(R-U)/2\). Part (c) shows that these are a ground energy and two gaps.

```lean
/-- The square root `R` of `U² + 16 t²`. -/
def root (t U : ℝ) : ℝ := √(U ^ 2 + 16 * t ^ 2)

/-- The energy `(U - R) / 2`. -/
def groundEnergy (t U : ℝ) : ℝ := (U - root t U) / 2

/-- The singlet gap `(R + U) / 2`. -/
def gapS (t U : ℝ) : ℝ := (root t U + U) / 2

/-- The triplet gap `(R - U) / 2`. -/
def gapT (t U : ℝ) : ℝ := (root t U - U) / 2
```

The reference doubly occupies the bonding orbital \(b\); the antibonding orbital \(a\) is empty. Each site then holds half an electron of each spin, hence the mean field \(U/2\). This reference is kept for every \(U\), although for \(|U|>2t\) a Hartree-Fock solution of broken symmetry lies lower in energy; the results below do not cover TDHF on such a solution.

```lean
/-- The bonding orbital on the two sites. -/
def bonding : Fin 2 → ℝ := ![(√2)⁻¹, (√2)⁻¹]

/-- The antibonding orbital on the two sites. -/
def antibonding : Fin 2 → ℝ := ![(√2)⁻¹, -(√2)⁻¹]

/-- The restricted Hartree-Fock operator: hopping plus the mean field `U / 2` on each site. -/
def fock (t U : ℝ) : Matrix (Fin 2) (Fin 2) ℝ := !![U / 2, -t; -t, U / 2]

/-- The two-electron integral `(pq|rs)` of the on-site repulsion. -/
def coulomb (U : ℝ) (p q r s : Fin 2 → ℝ) : ℝ := U * ∑ i, p i * q i * r i * s i
```

With orbital energies \(\varepsilon_a,\varepsilon_b\), the elements are
\[
A=\varepsilon_a-\varepsilon_b+c\,(ab|ab)-(aa|bb),\qquad B=(c-1)(ab|ab),
\]
where \(c=2\) for singlets and \(c=0\) for triplets. A TDHF frequency is a complex eigenvalue of \(\begin{pmatrix}A&B\\-B&-A\end{pmatrix}\), so unstable modes are included.

```lean
/-- The TDHF element `A`: orbital energy difference, plus `c` times the exchange-type integral,
minus the direct electron-hole attraction; `c = 2` for singlets and `c = 0` for triplets. -/
def elementA (t U c : ℝ) : ℝ :=
  (antibonding ⬝ᵥ fock t U *ᵥ antibonding - bonding ⬝ᵥ fock t U *ᵥ bonding)
    + c * coulomb U antibonding bonding antibonding bonding
    - coulomb U antibonding antibonding bonding bonding

/-- The TDHF element `B` coupling excitation and de-excitation, with the same spin factor `c`. -/
def elementB (U c : ℝ) : ℝ :=
  c * coulomb U antibonding bonding antibonding bonding
    - coulomb U antibonding bonding antibonding bonding

/-- The complex number `w` is an eigenvalue of the TDHF response matrix with spin factor `c`. -/
def IsTDHFFrequency (t U c : ℝ) (w : ℂ) : Prop :=
  ∃ v : Fin 2 → ℂ, v ≠ 0 ∧
    !![(elementA t U c : ℂ), (elementB U c : ℂ);
      -(elementB U c : ℂ), -(elementA t U c : ℂ)] *ᵥ v = w • v
```

The Hamiltonian matrix, the Fock operator and the response equations are taken as definitions. They are not derived from second quantization or from an equation of motion, and the spin labels are physical readings of the vectors and of \(c\).

## (a) The eigenvalue equation in components

Show that \(Hv=Ev\) is equivalent to
\[
\begin{aligned}
-tv_2-tv_3&=Ev_0, & tv_2+tv_3&=Ev_1,\\
-tv_0+tv_1+Uv_2&=Ev_2, & -tv_0+tv_1+Uv_3&=Ev_3.
\end{aligned}
\]

**Solution.** Multiply each row of \(H\) by \(v\). In Lean, `e0` to `e3` are these four products; `congrFun` reads off components, and `ext` reassembles the vector equation.

```lean
/-- The stationary Schrödinger equation of the dimer, written out in components. -/
theorem schrodinger_iff (t U E : ℝ) (v : Fin 4 → ℝ) :
    hamiltonian t U *ᵥ v = E • v ↔
      -t * v 2 - t * v 3 = E * v 0 ∧ t * v 2 + t * v 3 = E * v 1 ∧
      -t * v 0 + t * v 1 + U * v 2 = E * v 2 ∧ -t * v 0 + t * v 1 + U * v 3 = E * v 3 := by
  have e0 : (hamiltonian t U *ᵥ v) 0 = -t * v 2 - t * v 3 := by
    simp [hamiltonian, Matrix.mulVec, dotProduct, Fin.sum_univ_four]
    ring
  have e1 : (hamiltonian t U *ᵥ v) 1 = t * v 2 + t * v 3 := by
    simp [hamiltonian, Matrix.mulVec, dotProduct, Fin.sum_univ_four]
  have e2 : (hamiltonian t U *ᵥ v) 2 = -t * v 0 + t * v 1 + U * v 2 := by
    simp [hamiltonian, Matrix.mulVec, dotProduct, Fin.sum_univ_four]
  have e3 : (hamiltonian t U *ᵥ v) 3 = -t * v 0 + t * v 1 + U * v 3 := by
    simp [hamiltonian, Matrix.mulVec, dotProduct, Fin.sum_univ_four]
  constructor
  · intro h
    exact ⟨e0.symm.trans (congrFun h 0), e1.symm.trans (congrFun h 1),
      e2.symm.trans (congrFun h 2), e3.symm.trans (congrFun h 3)⟩
  · rintro ⟨h0, h1, h2, h3⟩
    ext i
    fin_cases i
    exacts [e0.trans h0, e1.trans h1, e2.trans h2, e3.trans h3]
```

## (b) Two states fixed by symmetry

Show that \((1,1,0,0)/\sqrt2\) and \((0,0,1,-1)/\sqrt2\) are eigenstates with energies
\[
E_g+w_T=0,\qquad E_g+w_S=U.
\]

**Solution.** The two sums follow from the definitions. For the covalent triplet, \(v_2=v_3=0\) and \(-tv_0+tv_1=0\), so every left side in (a) vanishes. For the odd ionic singlet, \(v_2+v_3=0\) removes the hopping and leaves \(U\) times the vector. Lean uses the unnormalised vectors and checks the four components of each.

```lean
/-- The covalent triplet state lies `gapT` above `groundEnergy`, and the odd combination of the
ionic configurations, a singlet, lies `gapS` above it. -/
theorem triplet_and_singlet_states (t U : ℝ) :
    hamiltonian t U *ᵥ ![1, 1, 0, 0] = (groundEnergy t U + gapT t U) • ![1, 1, 0, 0] ∧
    hamiltonian t U *ᵥ ![0, 0, 1, -1] = (groundEnergy t U + gapS t U) • ![0, 0, 1, -1] := by
  have hT : groundEnergy t U + gapT t U = 0 := by unfold groundEnergy gapT; ring
  have hS : groundEnergy t U + gapS t U = U := by unfold groundEnergy gapS; ring
  rw [hT, hS]
  constructor
  · refine (schrodinger_iff t U 0 _).2 ⟨?_, ?_, ?_, ?_⟩
    · change -t * 0 - t * 0 = 0 * 1; ring
    · change t * 0 + t * 0 = 0 * 1; ring
    · change -t * 1 + t * 1 + U * 0 = 0 * 0; ring
    · change -t * 1 + t * 1 + U * 0 = 0 * 0; ring
  · refine (schrodinger_iff t U U _).2 ⟨?_, ?_, ?_, ?_⟩
    · change -t * 1 - t * (-1) = U * 0; ring
    · change t * 1 + t * (-1) = U * 0; ring
    · change -t * 0 + t * 0 + U * 1 = U * 1; ring
    · change -t * 0 + t * 0 + U * (-1) = U * (-1); ring
```

## (c) All excitation energies

For \(t>0\), show that \(w_T,w_S>0\) and that \(E_g+w\) is an eigenvalue exactly when
\[
w\in\{0,\;w_T,\;w_S,\;R\}.
\]

**Solution.** Since \(R^2>U^2\), we have \(R>|U|\), and both gaps are positive. Put \(E=E_g+w\). Adding the first two equations of (a), and subtracting the last two, gives
\[
E(v_0+v_1)=0,\qquad (E-U)(v_2-v_3)=0,
\]
where \(E=w-w_T\) and \(E-U=w-w_S\). For \(x=v_0-v_1\) and \(y=v_2+v_3\), the other combinations are
\[
Ex=-2ty,\qquad (E-U)y=-2tx.
\]
Eliminating either amplitude gives \((E^2-UE-4t^2)x=0\), and the same for \(y\). The quadratic has roots \((U\pm R)/2\), so it equals \(w(w-R)\). If \(w\) is none of the four values, all four combinations vanish and \(v=0\).

Conversely, (b) supplies the states for \(w_T\) and \(w_S\). For \(w=0\) and \(w=R\), where \(E^2=UE+4t^2\), the vector
\[
\frac{(2t,-2t,-E,-E)}{\sqrt{8t^2+2E^2}}
\]
satisfies (a). Because \(U<R\), \(w_S<R\), so \(w_S\) is the lowest singlet excitation.

In the Lean proof, `a1` to `a4` are the four vanishing combinations, and `mix` builds the last vector without its normalisation. The theorem gives the set of levels, not their multiplicities.

```lean
/-- Measured from `groundEnergy`, the levels of the dimer are exactly `0`, `gapT`, `gapS` and `R`,
and both gaps are positive. -/
theorem excitation_spectrum {t : ℝ} (ht : 0 < t) (U : ℝ) :
    0 < gapT t U ∧ 0 < gapS t U ∧ ∀ w : ℝ,
      (∃ v : Fin 4 → ℝ, v ≠ 0 ∧ hamiltonian t U *ᵥ v = (groundEnergy t U + w) • v) ↔
        w = 0 ∨ w = gapT t U ∨ w = gapS t U ∨ w = root t U := by
  have hr : root t U ^ 2 = U ^ 2 + 16 * t ^ 2 := Real.sq_sqrt (by positivity)
  have habs : |U| < root t U := by
    apply Real.lt_sqrt_of_sq_lt
    rw [sq_abs]
    nlinarith [pow_pos ht 2]
  obtain ⟨hl, hu⟩ := abs_lt.1 habs
  refine ⟨by unfold gapT; linarith, by unfold gapS; linarith, fun w => ⟨?_, ?_⟩⟩
  · rintro ⟨v, hv, h⟩
    obtain ⟨h0, h1, h2, h3⟩ := (schrodinger_iff _ _ _ _).1 h
    by_contra hne
    simp only [not_or] at hne
    obtain ⟨n0, nT, nS, nR⟩ := hne
    unfold groundEnergy at h0 h1 h2 h3
    unfold gapT at nT
    unfold gapS at nS
    -- `v 0 + v 1` and `v 2 - v 3` decouple; `v 0 - v 1` and `v 2 + v 3` are coupled by hopping
    have a1 : v 0 + v 1 = 0 := (mul_eq_zero.1 (show
      (w - (root t U - U) / 2) * (v 0 + v 1) = 0 by
        linear_combination -h0 - h1)).resolve_left (sub_ne_zero.2 nT)
    have a2 : v 2 - v 3 = 0 := (mul_eq_zero.1 (show
      (w - (root t U + U) / 2) * (v 2 - v 3) = 0 by
        linear_combination h3 - h2)).resolve_left (sub_ne_zero.2 nS)
    have hw : w * (w - root t U) ≠ 0 := mul_ne_zero n0 (sub_ne_zero.2 nR)
    have a3 : v 0 - v 1 = 0 := (mul_eq_zero.1 (show
      w * (w - root t U) * (v 0 - v 1) = 0 by
        linear_combination -((U - root t U) / 2 + w - U) * (h0 - h1)
          + 2 * t * (h2 + h3) - (v 0 - v 1) / 4 * hr)).resolve_left hw
    have a4 : v 2 + v 3 = 0 := (mul_eq_zero.1 (show
      w * (w - root t U) * (v 2 + v 3) = 0 by
        linear_combination -((U - root t U) / 2 + w) * (h2 + h3)
          + 2 * t * (h0 - h1) - (v 2 + v 3) / 4 * hr)).resolve_left hw
    have b0 : v 0 = 0 := by linarith
    have b1 : v 1 = 0 := by linarith
    have b2 : v 2 = 0 := by linarith
    have b3 : v 3 = 0 := by linarith
    apply hv
    ext i
    fin_cases i
    exacts [b0, b1, b2, b3]
  · -- the two even singlets mix covalent and ionic configurations
    have mix : ∀ E : ℝ, E ^ 2 = U * E + 4 * t ^ 2 →
        ∃ v : Fin 4 → ℝ, v ≠ 0 ∧ hamiltonian t U *ᵥ v = E • v := by
      intro E hE
      refine ⟨![2 * t, -(2 * t), -E, -E], fun h => ?_,
        (schrodinger_iff t U E _).2 ⟨?_, ?_, ?_, ?_⟩⟩
      · have h' : 2 * t = 0 := congrFun h 0
        linarith
      · change -t * (-E) - t * (-E) = E * (2 * t); ring
      · change t * (-E) + t * (-E) = E * (-(2 * t)); ring
      · change -t * (2 * t) + t * (-(2 * t)) + U * (-E) = E * (-E)
        linear_combination hE
      · change -t * (2 * t) + t * (-(2 * t)) + U * (-E) = E * (-E)
        linear_combination hE
    rintro (h | h | h | h)
    · apply mix
      rw [h]
      unfold groundEnergy
      linear_combination hr / 4
    · rw [h]
      exact ⟨_, fun h' => one_ne_zero (congrFun h' 0 : (1 : ℝ) = 0),
        (triplet_and_singlet_states t U).1⟩
    · rw [h]
      exact ⟨_, fun h' => one_ne_zero (congrFun h' 2 : (1 : ℝ) = 0),
        (triplet_and_singlet_states t U).2⟩
    · apply mix
      rw [h]
      unfold groundEnergy
      linear_combination hr / 4
```

## (d) The TDHF matrix elements

Show that
\[
A=2t+\frac{(c-1)U}{2},\qquad B=\frac{(c-1)U}{2}.
\]

**Solution.** The orbital energies are \(\varepsilon_b=U/2-t\) and \(\varepsilon_a=U/2+t\), which differ by \(2t\). In each integral both orbitals appear twice, so the signs cancel:
\[
(ab|ab)=(aa|bb)=U\left(\tfrac14+\tfrac14\right)=\tfrac U2 .
\]
Insert these into \(A\) and \(B\). Lean replaces \(1/\sqrt2\) by a number whose square is \(1/2\) and finishes with `linear_combination`.

```lean
/-- The TDHF matrix elements of the dimer in terms of hopping, repulsion and spin factor. -/
theorem tdhf_elements (t U c : ℝ) :
    elementA t U c = 2 * t + (c - 1) * U / 2 ∧ elementB U c = (c - 1) * U / 2 := by
  have h : ((√2)⁻¹ : ℝ) ^ 2 = 1 / 2 := by
    rw [inv_pow, Real.sq_sqrt (by norm_num)]
    norm_num
  unfold elementA elementB coulomb fock bonding antibonding
  generalize ((√2)⁻¹ : ℝ) = a at h ⊢
  constructor
  · simp [Matrix.mulVec, dotProduct, Fin.sum_univ_two]
    linear_combination (4 * t + 2 * U * (c - 1) * (a ^ 2 + 1 / 2)) * h
  · simp [Fin.sum_univ_two]
    linear_combination (2 * U * (c - 1) * (a ^ 2 + 1 / 2)) * h
```

## (e) The TDHF frequencies

Show that the frequencies are exactly the complex solutions of
\[
w^2=2t\bigl(2t+(c-1)U\bigr).
\]

**Solution.** A nonzero eigenvector exists exactly when the secular determinant vanishes:
\[
(A-w)(-A-w)+B^2=w^2-(A-B)(A+B)=0 .
\]
By (d), \(A-B=2t\) and \(A+B=2t+(c-1)U\). In Lean, `hd` is the determinant and `Matrix.exists_mulVec_eq_zero_iff` is the eigenvector criterion. For \(t>0\), the triplet frequencies are imaginary when \(U>2t\), although the exact triplet gap stays positive.

```lean
/-- The TDHF frequencies are exactly the complex solutions of `w² = 2t(2t + (c - 1)U)`. -/
theorem tdhf_frequency_iff (t U c : ℝ) (w : ℂ) :
    IsTDHFFrequency t U c w ↔ w ^ 2 = ((2 * t * (2 * t + (c - 1) * U) : ℝ) : ℂ) := by
  obtain ⟨hA, hB⟩ := tdhf_elements t U c
  unfold IsTDHFFrequency
  rw [hA, hB]
  set M : Matrix (Fin 2) (Fin 2) ℂ :=
    !![((2 * t + (c - 1) * U / 2 : ℝ) : ℂ), (((c - 1) * U / 2 : ℝ) : ℂ);
      -(((c - 1) * U / 2 : ℝ) : ℂ), -((2 * t + (c - 1) * U / 2 : ℝ) : ℂ)] with hM
  have hd : (M - w • (1 : Matrix (Fin 2) (Fin 2) ℂ)).det
      = w ^ 2 - ((2 * t * (2 * t + (c - 1) * U) : ℝ) : ℂ) := by
    rw [Matrix.det_fin_two]
    simp [hM]
    ring
  have hv : ∀ v : Fin 2 → ℂ,
      (M - w • (1 : Matrix (Fin 2) (Fin 2) ℂ)) *ᵥ v = M *ᵥ v - w • v := by
    intro v
    rw [Matrix.sub_mulVec, Matrix.smul_mulVec, Matrix.one_mulVec]
  -- a nonzero eigenvector exists exactly when the secular determinant vanishes
  have key := Matrix.exists_mulVec_eq_zero_iff (M := M - w • (1 : Matrix (Fin 2) (Fin 2) ℂ))
  simp only [hv, hd, sub_eq_zero] at key
  exact key
```

## (f) Comparing the squares

For \(t>0\), show that
\[
w_S^2\ge 2t(2t+U),\qquad w_T^2\ge 2t(2t-U),
\]
with equality in either case exactly when \(U=0\).

**Solution.** Expanding the squares with \(R^2=U^2+16t^2\) gives
\[
\begin{aligned}
w_S^2-2t(2t+U)&=\tfrac12U(U+R-4t),\\
w_T^2-2t(2t-U)&=\tfrac12U(U+4t-R).
\end{aligned}
\]
Both vanish at \(U=0\). For \(U\ne0\), comparing squares gives \(4t<R<4t+|U|\). Both brackets are then positive for \(U>0\) and negative for \(U<0\), so both products are positive. The identities are `dS` and `dT` in Lean, and `pos` carries the sign argument.

```lean
/-- The squared exact singlet and triplet gaps are bounded below by the squared TDHF values
`2t(2t + U)` and `2t(2t - U)`, with equality in either case only at `U = 0`. -/
theorem exact_gaps_sq_ge_tdhf {t : ℝ} (ht : 0 < t) (U : ℝ) :
    2 * t * (2 * t + U) ≤ gapS t U ^ 2 ∧ 2 * t * (2 * t - U) ≤ gapT t U ^ 2 ∧
    (gapS t U ^ 2 = 2 * t * (2 * t + U) ↔ U = 0) ∧
    (gapT t U ^ 2 = 2 * t * (2 * t - U) ↔ U = 0) := by
  have hr : root t U ^ 2 = U ^ 2 + 16 * t ^ 2 := Real.sq_sqrt (by positivity)
  have hr0 : 0 ≤ root t U := Real.sqrt_nonneg _
  have dS : gapS t U ^ 2 = 2 * t * (2 * t + U) + U * (U + root t U - 4 * t) / 2 := by
    unfold gapS
    linear_combination hr / 4
  have dT : gapT t U ^ 2 = 2 * t * (2 * t - U) + U * (U + 4 * t - root t U) / 2 := by
    unfold gapT
    linear_combination hr / 4
  -- both corrections are strictly positive for repulsion and for attraction
  have pos : U ≠ 0 → 0 < U * (U + root t U - 4 * t) ∧ 0 < U * (U + 4 * t - root t U) := by
    intro hU
    have hU2 : 0 < U ^ 2 := by positivity
    have h4 : 4 * t < root t U := lt_of_pow_lt_pow_left₀ 2 hr0 (by nlinarith)
    rcases lt_or_gt_of_ne hU with h | h
    · have h5 : root t U < 4 * t - U :=
        lt_of_pow_lt_pow_left₀ 2 (by linarith) (by nlinarith [mul_pos ht (neg_pos.2 h)])
      exact ⟨mul_pos_of_neg_of_neg h (by linarith), mul_pos_of_neg_of_neg h (by linarith)⟩
    · have h5 : root t U < 4 * t + U :=
        lt_of_pow_lt_pow_left₀ 2 (by linarith) (by nlinarith [mul_pos ht h])
      exact ⟨mul_pos h (by linarith), mul_pos h (by linarith)⟩
  have zS : U = 0 → U * (U + root t U - 4 * t) = 0 := fun h => mul_eq_zero.2 (Or.inl h)
  have zT : U = 0 → U * (U + 4 * t - root t U) = 0 := fun h => mul_eq_zero.2 (Or.inl h)
  refine ⟨?_, ?_, ⟨fun h => ?_, fun h => ?_⟩, ⟨fun h => ?_, fun h => ?_⟩⟩
  · by_cases h : U = 0
    · linarith [zS h]
    · linarith [(pos h).1]
  · by_cases h : U = 0
    · linarith [zT h]
    · linarith [(pos h).2]
  · by_contra hU
    linarith [(pos hU).1]
  · linarith [zS h]
  · by_contra hU
    linarith [(pos hU).2]
  · linarith [zT h]
```

## (g) From squares to frequencies

For \(t>0\), show that a real TDHF frequency \(w\) satisfies
\[
|w|\le w_S\ \text{(singlet)},\qquad |w|\le w_T\ \text{(triplet)}.
\]

**Solution.** By (e) and (f), \(w^2\) is at most the square of the gap of the same spin. That gap is positive by (c), so taking square roots gives the bound. Lean sets \(c=2\) and \(c=0\) and applies `abs_le_of_sq_le_sq`. The bound says nothing about imaginary frequencies.

```lean
/-- Every real TDHF frequency is bounded in magnitude by the exact gap of the same spin. -/
theorem real_tdhf_frequency_le_gap {t : ℝ} (ht : 0 < t) (U w : ℝ) :
    (IsTDHFFrequency t U 2 (w : ℂ) → |w| ≤ gapS t U) ∧
    (IsTDHFFrequency t U 0 (w : ℂ) → |w| ≤ gapT t U) := by
  obtain ⟨hT, hS, -⟩ := excitation_spectrum ht U
  obtain ⟨bS, bT, -, -⟩ := exact_gaps_sq_ge_tdhf ht U
  constructor
  · intro h
    have h' : w ^ 2 = 2 * t * (2 * t + (2 - 1) * U) := by
      exact_mod_cast (tdhf_frequency_iff t U 2 w).1 h
    exact abs_le_of_sq_le_sq (by linarith) hS.le
  · intro h
    have h' : w ^ 2 = 2 * t * (2 * t + (0 - 1) * U) := by
      exact_mod_cast (tdhf_frequency_iff t U 0 w).1 h
    exact abs_le_of_sq_le_sq (by linarith) hT.le

end

end HubbardDimerTDHF
```

```lean
#print axioms HubbardDimerTDHF.real_tdhf_frequency_le_gap
-- 'HubbardDimerTDHF.real_tdhf_frequency_le_gap' depends on axioms: [propext, Classical.choice, Quot.sound]
```
